import Mathlib

/-!
# Impurity of a qubit under inefficient continuous measurement and feedback

A qubit's σz is measured continuously with strength g > 0 and detector efficiency et > 0 (physically at most 1), with no other decoherence. Its Bloch vector (x, y, z) obeys the Itô equations

dx = −2g·x dt + bx dW, dy = −2g·y dt + by' dW, dz = bz dW,

with Wiener increment dW and noise coefficients bx = −2√(et·g)·x·z, by' = −2√(et·g)·y·z and bz = 2√(et·g)·(1 − z²). The impurity is Lb = 1 − x² − y² − z², and qq = x² + y² is the squared distance from the z axis.

Instantaneous feedback rotations hold z = 0. The impurity then changes at the rate −4g·(Lb − (1 − et)); this equation is taken as given. Lsol = 1 − et + et·exp(−4g·tau) is the feedback impurity curve at time tau, for a fully mixed start.
-/

open Real

namespace ImpurityOfAQubitUnderInefficient

/-- For any Bloch vector, (1 − z²)² + z²·qq equals qq + (1 − z²)·Lb, where qq is the squared distance from the z axis and Lb is the impurity. -/
theorem bloch_vector_impurity_identity (x y z Lb qq : ℝ) (eLb : Lb = 1 - x ^ 2 - y ^ 2 - z ^ 2) (eqq : qq = x ^ 2 + y ^ 2) :
    (1 - z ^ 2) ^ 2 + z ^ 2 * qq = qq + (1 - z ^ 2) * Lb := by
  subst eqq eLb
  ring

/-- The squares of the three noise coefficients of the Bloch vector add up to 4·et·g·(qq + (1 − z²)·Lb). -/
theorem sum_of_squared_noise_coefficients (x y z g et Lb bx by' bz qq : ℝ) (hg : 0 < g) (het : 0 < et)
    (eLb : Lb = 1 - x ^ 2 - y ^ 2 - z ^ 2) (ebx : bx = (-2) * √(et * g) * x * z)
    (eby' : by' = (-2) * √(et * g) * y * z) (ebz : bz = 2 * √(et * g) * (1 - z ^ 2))
    (eqq : qq = x ^ 2 + y ^ 2) :
    bx ^ 2 + by' ^ 2 + bz ^ 2 = 4 * et * g * (qq + (1 - z ^ 2) * Lb) := by
  subst eqq ebz eby' ebx eLb
  field_simp
  rw [Real.sq_sqrt (by positivity)]
  ring

/-- At every positive time, the time derivative of the feedback impurity curve Lsol equals −4g·(Lsol − (1 − et)). -/
theorem feedback_impurity_solves_relaxation_equation (g tau et Lsol : ℝ) (hg : 0 < g) (htau : 0 < tau) (het : 0 < et)
    (eLsol : Lsol = 1 - et + et * exp ((-4) * g * tau)) :
    deriv (fun tau ↦ 1 - et + et * exp ((-4) * g * tau)) tau = (-4) * g * (Lsol - (1 - et)) := by
  subst eLsol
  have hder : HasDerivAt (fun tau ↦ 1 - et + et * exp ((-4) * g * tau)) _ tau :=
    (((hasDerivAt_id' _).const_mul ((-4) * g)).exp.const_mul et).const_add (1 - et)
  rw [hder.deriv]
  ring

/-- At time zero, the feedback impurity curve equals 1, the impurity of the fully mixed state. -/
theorem feedback_impurity_starts_at_one (g et : ℝ) (hg : 0 < g) (het : 0 < et) :
    1 - et + et * exp ((-4) * g * 0) = 1 := by
  norm_num

/-- At time zero, the time derivative of the feedback impurity curve is −4·et·g. -/
theorem feedback_impurity_initial_slope (g et : ℝ) (hg : 0 < g) (het : 0 < et) :
    deriv (fun tau ↦ 1 - et + et * exp ((-4) * g * tau)) 0 = (-4) * et * g := by
  have hder : HasDerivAt (fun tau ↦ 1 - et + et * exp ((-4) * g * tau)) _ 0 :=
    (((hasDerivAt_id' _).const_mul ((-4) * g)).exp.const_mul et).const_add (1 - et)
  rw [hder.deriv]
  simp
  ring

end ImpurityOfAQubitUnderInefficient
